import Mathlib

/-!
# Outflow and evaporation in the spin drying of a wafer

A uniform, incompressible Newtonian film of thickness hh and kinematic viscosity vis covers a wafer spinning at constant angular velocity om; r is the distance from the axis, z the height above the wafer. The premises are axisymmetric lubrication flow, no slip at the wafer, no shear at the surface, a constant evaporation rate ee (volume per area and time), and a nonvolatile, well-mixed solute.

The radial velocity is u = (om²·r/vis)(hh·z − z²/2), and the volume flow per unit circumference is q = om²·r·hh³/(3·vis). With aa = 2·om²/(3·vis), the film thins as d(hh)/dt = −aa·hh³ − ee, and the solute mass per area M obeys dM/dt = −aa·hh²·M. The scaled thickness is x = hh/h*, where h* = (ee/aa)^(1/3). The drying time is h*/ee times the integral of 1/(1 + x³) from zero to the initial x.
-/

open Real

namespace OutflowAndEvaporationInTheSpin

/-- The derivative of the radial velocity u = (om²·r/vis)(hh·z − z²/2) with respect to the height z is om²·r·(hh − z)/vis. -/
theorem radial_velocity_gradient_across_film (r z hh om vis : ℝ) (hr : 0 < r) (hz : 0 < z) (hhh : 0 < hh) (hom : 0 < om)
    (hvis : 0 < vis) :
    deriv (fun z ↦ om ^ 2 * r / vis * (hh * z - z ^ 2 / 2)) z = om ^ 2 * r * (hh - z) / vis := by
  have hder : HasDerivAt (fun z ↦ om ^ 2 * r / vis * (hh * z - z ^ 2 / 2)) _ z :=
    (((hasDerivAt_id' _).const_mul hh).fun_sub (((hasDerivAt_id' _).fun_pow 2).div_const 2)).const_mul (om ^ 2 * r / vis)
  rw [hder.deriv]
  ring

/-- For a thickness hh independent of r and the flow q = om²·r·hh³/(3·vis), the outflow term (1/r)·∂(r·q)/∂r equals 2·om²·hh³/(3·vis) at every radius r > 0. -/
theorem outflow_term_of_uniform_film_independent_of_radius (r hh om vis : ℝ) (hr : 0 < r) (hhh : 0 < hh) (hom : 0 < om) (hvis : 0 < vis) :
    deriv (fun r ↦ r * om ^ 2 * r * hh ^ 3 / (3 * vis)) r / r = 2 * om ^ 2 / (3 * vis) * hh ^ 3 := by
  have hder : HasDerivAt (fun r ↦ r * om ^ 2 * r * hh ^ 3 / (3 * vis)) _ r :=
    ((((hasDerivAt_id' _).mul_const (om ^ 2)).fun_mul (hasDerivAt_id' _)).mul_const (hh ^ 3)).div_const (3 * vis)
  rw [hder.deriv]
  field_simp
  ring

/-- One third of the derivative of ln(aa·hh³ + ee), the logarithm of the thinning rate, with respect to hh equals aa·hh²/(aa·hh³ + ee), the ratio of the relative rate of solute loss to the thinning rate. -/
theorem third_of_log_thinning_rate_derivative (hh aa ee : ℝ) (hhh : 0 < hh) (haa : 0 < aa) (hee : 0 < ee) :
    deriv (fun hh ↦ log (aa * hh ^ 3 + ee)) hh / 3 = aa * hh ^ 2 / (aa * hh ^ 3 + ee) := by
  have hder : HasDerivAt (fun hh ↦ log (aa * hh ^ 3 + ee)) _ hh :=
    ((((hasDerivAt_id' _).fun_pow 3).const_mul aa).add_const ee).log (by positivity)
  rw [hder.deriv]
  ring

/-- For positive scaled thickness x and nonzero denominators, the integrand 1/(1 + x³) of the drying time equals 1/(3(1 + x)) − (2x − 1)/(6(x² − x + 1)) + 1/(2(x² − x + 1)). -/
theorem drying_time_integrand_partial_fractions (x : ℝ) (hx : 0 < x) (hne : 6 * (x ^ 2 - x + 1) ≠ 0) (hne1 : 2 * (x ^ 2 - x + 1) ≠ 0) :
    1 / (3 * (1 + x)) - (2 * x - 1) / (6 * (x ^ 2 - x + 1)) + 1 / (2 * (x ^ 2 - x + 1)) = 1 / (1 + x ^ 3) := by
  grind

end OutflowAndEvaporationInTheSpin
